import Mathlib

/-!
# Interface transmission and resistance of magnetic multilayers

Current flows perpendicular to a stack of alternating magnetic and nonmagnetic layers. Carriers scatter only at interfaces, keep their spin, and lose phase between interfaces, so intensities add. t and s are transmission probabilities of single interfaces, and t12 is that of a pair with equal t.

For the whole stack, n is the number of interfaces. x1 and x2 are the ratios (1 − T)/T, with T the transmission probability of one interface, for spin parallel and antiparallel to the adjoining layer's magnetisation. al = h/(2e²m) is the contact term of the area–resistance product, with m the modes per area and spin. yp and yap are the area–resistance products with the magnetisations of successive magnetic layers parallel and antiparallel; in the antiparallel state each spin meets n/2 interfaces of either kind. The two spins conduct in parallel.
-/

open Real

namespace InterfaceTransmissionAndResistanceOfMagnetic

/-- For two interfaces in series with incoherent multiple reflections, the ratio of reflection to transmission probability is the sum of the ratios of the single interfaces. -/
theorem reflection_transmission_ratio_add (t s : ℝ) (ht : 0 < t) (hs : 0 < s) (hne : t * s / (1 - (1 - t) * (1 - s)) ≠ 0)
    (hne1 : 1 - (1 - t) * (1 - s) ≠ 0) :
    (1 - t * s / (1 - (1 - t) * (1 - s))) / (t * s / (1 - (1 - t) * (1 - s))) = (1 - t) / t + (1 - s) / s := by
  field_simp
  ring

/-- Adding a third equal interface to a pair, with intensities combined incoherently, gives the total transmission probability 1/(1 + 3(1 − t)/t). -/
theorem transmission_three_equal_interfaces (t t12 : ℝ) (ht : 0 < t) (hne : 1 - (1 - t) ^ 2 ≠ 0) (hne1 : 1 - (1 - t12) * (1 - t) ≠ 0)
    (hne2 : 1 + 3 * (1 - t) / t ≠ 0) (et12 : t12 = t * t / (1 - (1 - t) ^ 2)) :
    t12 * t / (1 - (1 - t12) * (1 - t)) = 1 / (1 + 3 * (1 - t) / t) := by
  subst et12
  grind

/-- If the two spin channels have area–resistance products 2·al·(1 + n·x1) and 2·al·(1 + n·x2) and conduct in parallel, the stack has the product al·(1 + n·x1)(1 + n·x2)/(1 + n·(x1 + x2)/2). -/
theorem parallel_state_area_resistance (al n x1 x2 yp : ℝ) (hal : 0 < al) (hn : 0 < n) (hx1 : 0 < x1) (hx2 : 0 < x2)
    (eyp : yp = 1 / (1 / (2 * al * (1 + n * x1)) + 1 / (2 * al * (1 + n * x2)))) :
    yp = al * (1 + n * x1) * (1 + n * x2) / (1 + n * (x1 + x2) / 2) := by
  subst eyp
  field_simp
  ring

/-- The antiparallel area–resistance product times its excess over the parallel one equals the square of al·n·(x2 − x1)/2. -/
theorem antiparallel_mul_difference_eq_sq (al n x1 x2 yap yp : ℝ) (hal : 0 < al) (hn : 0 < n) (hx1 : 0 < x1) (hx2 : 0 < x2)
    (eyap : yap = al * (1 + n * (x1 + x2) / 2))
    (eyp : yp = 1 / (1 / (2 * al * (1 + n * x1)) + 1 / (2 * al * (1 + n * x2)))) :
    yap * (yap - yp) = (al * n * (x2 - x1) / 2) ^ 2 := by
  subst eyp eyap
  field_simp
  ring

end InterfaceTransmissionAndResistanceOfMagnetic
